import Mathlib

/-!
# Uptake of trimethylaluminium through a gas layer on uniform and patterned surfaces

Dilute trimethylaluminium diffuses in steady state through a stagnant gas layer to a surface that takes it up. Fick's law holds with constant diffusion coefficient D, and there is no reaction in the gas. The height above the surface is z, the layer thickness is d, and the concentration at z = d is held at cb. The uptake rate per unit area is the uptake velocity times the concentration at the surface.

On a uniform surface the uptake velocity is k0 and the surface concentration is s0 = cb / (1 + k0·d/D). On a patterned surface the uptake velocity is k0 + k1·cos(qx), with x along the surface, q the wave number of the pattern and k1 small. G = D·q·coth(qd) is the exchange velocity by which diffusion evens out a concentration ripple at the surface.
-/

open Real

namespace UptakeOfTrimethylaluminiumThroughAGas

/-- The linear concentration profile for a uniform surface, s0·(1 + k0·z/D) with s0 = cb / (1 + k0·d/D), has the value cb at z = d. -/
theorem linear_profile_at_layer_top (d D k0 cb : ℝ) (hd : 0 < d) (hD : 0 < D) (hk0 : 0 < k0) (hcb : 0 < cb) :
    cb / (1 + k0 * d / D) * (1 + k0 * d / D) = cb := by
  field_simp

/-- For the linear profile over a uniform surface, the diffusive flux towards the surface at z = 0 equals the uptake rate k0·s0. -/
theorem diffusive_flux_eq_uptake_at_surface (d D k0 cb s0 : ℝ) (hd : 0 < d) (hD : 0 < D) (hk0 : 0 < k0) (hcb : 0 < cb)
    (es0 : s0 = cb / (1 + k0 * d / D)) :
    D * deriv (fun z ↦ cb / (1 + k0 * d / D) * (1 + k0 * z / D)) 0 = k0 * s0 := by
  subst es0
  have hder : HasDerivAt (fun z ↦ cb / (1 + k0 * d / D) * (1 + k0 * z / D)) _ 0 :=
    ((((hasDerivAt_id' _).const_mul k0).div_const D).const_add 1).const_mul (cb / (1 + k0 * d / D))
  rw [hder.deriv]
  field_simp

/-- The derivative of the logarithm of the uniform surface concentration with respect to the uptake velocity k0 is −1 / (k0 + D/d). -/
theorem deriv_log_surface_concentration (d D k0 cb : ℝ) (hd : 0 < d) (hD : 0 < D) (hk0 : 0 < k0) (hcb : 0 < cb) :
    deriv (fun k0 ↦ log (cb / (1 + k0 * d / D))) k0 = (-1) / (k0 + D / d) := by
  have hder : HasDerivAt (fun k0 ↦ log (cb / (1 + k0 * d / D))) _ k0 :=
    ((hasDerivAt_const _ cb).fun_div ((((hasDerivAt_id' _).mul_const d).div_const D).const_add 1) (by positivity)).log (by positivity)
  rw [hder.deriv]
  field_simp
  ring

/-- The relative modulation of the uptake velocity, k1/k0, less the relative size of the concentration ripple, k1/(k0 + G), equals k1/k0 times G/(k0 + G). This difference is the relative modulation of the uptake rate to first order in k1. -/
theorem relative_uptake_rate_modulation (k0 k1 G : ℝ) (hk0 : 0 < k0) (hk1 : 0 < k1) (hG : 0 < G) :
    k1 / k0 - k1 / (k0 + G) = k1 / k0 * G / (k0 + G) := by
  field_simp
  ring

end UptakeOfTrimethylaluminiumThroughAGas
